import Mathlib

/-!
# Kinetic energy of same-spin electrons on a ring: two algebraic steps

N same-spin electrons of mass m and density n(x) occupy orthonormal periodic orbitals on a ring of circumference L. A determinant of Harriman orbitals √(n/N)·exp(ikf), with f(x) = (2π/N)∫₀ˣ n dy and integer labels k, has kinetic energy T_W + (12/N³)(Σk²)·T_TF. Here T_W is the von Weizsäcker energy and T_TF = (π²ħ²/6m)∫n³ dx the Thomas–Fermi energy. M denotes the electron number N, and kc the mean of N consecutive labels, for which Σk² = M·kc² + M(M² − 1)/12.

Any determinant also has kinetic energy T = ε·Σk²wₖ, where ε = 2π²ħ²/(mL²) and the occupations wₖ of the plane waves exp(2πikx/L)/√L sum to N. The second theorem takes N = 3 with only k = −2, …, 2 occupied: w1, w2, w3, w4 are the occupations of k = −2, −1, 0, 1, and 3 − w1 − w2 − w3 − w4 is that of k = 2.
-/

open Real

namespace KineticEnergyOfSameSpinElectrons

/-- For M > 0, multiplying M·kc² + M(M² − 1)/12, the sum of squares of M consecutive labels with mean kc, by 12/M³ gives 1 − 1/M² + 12·kc²/M². This is the coefficient of T_TF in the kinetic energy of the Harriman determinant. -/
theorem thomas_fermi_coefficient_for_consecutive_labels (kc M : ℝ) (hM : 0 < M) :
    12 / M ^ 3 * (M * kc ^ 2 + M * (M ^ 2 - 1) / 12) = 1 - 1 / M ^ 2 + 12 * kc ^ 2 / M ^ 2 := by
  field_simp
  ring

/-- For three electrons in the plane waves k = −2, …, 2, the kinetic energy T/ε minus 2, its value when k = 0, ±1 are filled, equals the vacancy 1 − w3 of k = 0 plus three times the occupations of k = −2 and k = 2. -/
theorem excess_kinetic_energy_of_three_electrons_in_five_plane_waves (w1 w2 w3 w4 : ℝ) :
    4 * w1 + w2 + w4 + 4 * (3 - w1 - w2 - w3 - w4) - 2 = 1 - w3 + 3 * w1 + 3 * (3 - w1 - w2 - w3 - w4) := by
  ring

end KineticEnergyOfSameSpinElectrons
